import Mathlib

/-!
# Positive-charge feedback on the Fowler–Nordheim current in an oxide

A planar oxide of thickness ds and permittivity ep is held at voltage Vs. Its only charge is a uniform sheet of trapped holes, with charge per area sg, at distance xs from the cathode. The sheet raises the cathode field Es from Eo = Vs/ds to Eo + y. The electron current density follows the Fowler–Nordheim law J(Es) = As·Es²·exp(−Bs/Es), with constants As and Bs. Holes are captured in proportion to J and leave after a mean time τ, so a steady state has y = κJ, with κ constant. Replacing ln J by its tangent at Eo, of slope s, gives J = J(Eo)·exp(u), where u = s·y. With the feedback parameter a = s·κ·J(Eo), the model's rate equation is τ·du/dt = a·exp(u) − u. All variables in the theorems are positive.
-/

open Real

namespace PositiveChargeFeedbackOnTheFowler

/-- With the field Vs/ds + (sg/ep)(1 − xs/ds) on the cathode side of the sheet and a field lower by sg/ep on the anode side, the voltage drops over the lengths xs and ds − xs add up to Vs. -/
theorem voltage_drops_add_to_applied_voltage (Vs ds xs sg ep : ℝ) (hVs : 0 < Vs) (hds : 0 < ds) (hxs : 0 < xs) (hsg : 0 < sg)
    (hep : 0 < ep) :
    (Vs / ds + sg / ep * (1 - xs / ds)) * xs + (Vs / ds + sg / ep * (1 - xs / ds) - sg / ep) * (ds - xs) = Vs := by
  field_simp
  ring

/-- The derivative of the logarithm of the Fowler–Nordheim current density with respect to the cathode field Es is 2/Es + Bs/Es². -/
theorem deriv_log_fowler_nordheim_current (Es Bs As : ℝ) (hEs : 0 < Es) (hBs : 0 < Bs) (hAs : 0 < As) :
    deriv (fun Es ↦ log (As * Es ^ 2 * exp ((-Bs) / Es))) Es = 2 / Es + Bs / Es ^ 2 := by
  have hder : HasDerivAt (fun Es ↦ log (As * Es ^ 2 * exp ((-Bs) / Es))) _ Es :=
    ((((hasDerivAt_id' _).fun_pow 2).const_mul As).fun_mul ((hasDerivAt_const _ (-Bs)).fun_div (hasDerivAt_id' _) (by positivity)).exp).log (by positivity)
  rw [hder.deriv]
  field_simp
  ring

/-- The right side of the rate equation, a·exp(u) − u, equals exp(u)·(a − u·exp(−u)). -/
theorem rate_equation_right_side_factorization (u a : ℝ) (hu : 0 < u) (ha : 0 < a) :
    a * exp u - u = exp u * (a - u * exp (-u)) := by
  simp only [Real.exp_add, Real.exp_sub, Real.exp_neg]
  field_simp

/-- The function u·exp(−u) in the factored rate equation has the derivative (1 − u)·exp(−u) with respect to the scaled field shift u. -/
theorem deriv_u_mul_exp_neg_u (u : ℝ) (hu : 0 < u) :
    deriv (fun u ↦ u * exp (-u)) u = (1 - u) * exp (-u) := by
  have hder : HasDerivAt (fun u ↦ u * exp (-u)) _ u :=
    (hasDerivAt_id' _).fun_mul (hasDerivAt_id' _).fun_neg.exp
  rw [hder.deriv]
  ring

/-- The derivative of the Fowler–Nordheim current density with respect to the cathode field Es is As·(2·Es + Bs)·exp(−Bs/Es). -/
theorem deriv_fowler_nordheim_current (Es Bs As : ℝ) (hEs : 0 < Es) (hBs : 0 < Bs) (hAs : 0 < As) :
    deriv (fun Es ↦ As * Es ^ 2 * exp ((-Bs) / Es)) Es = As * (2 * Es + Bs) * exp ((-Bs) / Es) := by
  have hder : HasDerivAt (fun Es ↦ As * Es ^ 2 * exp ((-Bs) / Es)) _ Es :=
    (((hasDerivAt_id' _).fun_pow 2).const_mul As).fun_mul ((hasDerivAt_const _ (-Bs)).fun_div (hasDerivAt_id' _) (by positivity)).exp
  rw [hder.deriv]
  field_simp
  ring

/-- The reciprocal field shift 1/y minus the logarithmic Fowler–Nordheim slope 2/(Eo + y) + Bs/(Eo + y)², when this difference is multiplied by y·(Eo + y)², equals −(y² + Bs·y − Eo²). -/
theorem clearing_denominators_gives_quadratic_in_field_shift (y Bs Eo : ℝ) (hy : 0 < y) (hBs : 0 < Bs) (hEo : 0 < Eo) :
    (1 / y - 2 / (Eo + y) - Bs / (Eo + y) ^ 2) * y * (Eo + y) ^ 2 = -(y ^ 2 + Bs * y - Eo ^ 2) := by
  field_simp
  ring

end PositiveChargeFeedbackOnTheFowler
